import Mathlib

/-!
# Branching ratio and mean cluster size in a random network of four-site silicon units

A spin-on oxide is modelled as a random graph of silicon units with four bonding sites each. Each site independently takes part in an oxygen bridge with probability p, where 0 < p < 1. The bridging sites are paired uniformly at random, and the number of units tends to infinity.

The number of bridges of a unit is binomial, with mean ⟨k⟩ = 4p. A unit reached along a bridge has a number of further bridges with generating function G₁(x) = (1 − p + px)³, where x is the auxiliary variable of that function. The mean of this number is the branching ratio B = G₁′(1), the derivative taken with respect to x. For B < 1, the mean size of the cluster containing a uniformly chosen unit is ⟨s⟩ = 1 + ⟨k⟩/(1 − B). This formula and the form of G₁ are taken as premises.
-/

open Real

namespace BranchingRatioAndMeanClusterSize

/-- For p > 0, the derivative of G₁(x) = (1 − p + px)³ with respect to x at x = 1, which is the branching ratio, equals 3p. -/
theorem branching_ratio_eq_three_mul_p (p : ℝ) (hp : 0 < p) :
    deriv (fun x ↦ (1 - p + p * x) ^ 3) 1 = 3 * p := by
  have hder : HasDerivAt (fun x ↦ (1 - p + p * x) ^ 3) _ 1 :=
    (((hasDerivAt_id' _).const_mul p).const_add (1 - p)).fun_pow 3
  rw [hder.deriv]
  ring

/-- For p > 0 and 1 − 3p ≠ 0, the expression 1 + ⟨k⟩/(1 − B) with ⟨k⟩ = 4p and B = 3p, which gives the mean cluster size when p < 1/3, equals (1 + p)/(1 − 3p). -/
theorem mean_cluster_size_expression_simplifies (p : ℝ) (hp : 0 < p) (hne : 1 - 3 * p ≠ 0) :
    1 + 4 * p / (1 - 3 * p) = (1 + p) / (1 - 3 * p) := by
  grind

end BranchingRatioAndMeanClusterSize
